import Mathlib

/-!
# Misfit stress and a dislocation interaction term in a strained epitaxial layer

A linear, isotropic elastic layer with a traction-free surface lies on a substrate. Gs is its shear modulus, lam its first Lamé constant, nus = lam/(2(lam + Gs)) its Poisson ratio and Ms = 2Gs(1 + nus)/(1 − nus) its biaxial modulus. The misfit fs > 0 is (a_L − a_S)/a_L, with a_L and a_S the lattice constants of free layer and substrate. In the coherent layer both in-plane normal strains equal −fs, and ezz is the strain normal to the interface.

Misfit dislocations in the interface relieve the strain. For layer thickness h and ρ parallel lines per unit length, q = 2πhρ. Their interaction energy contains the sums over n ≥ 1 of ln(1 + s) and s/(1 + s), with s = q²/(πn)². The first is taken as ln(sinh q/q), from Euler's product; sumA denotes (q coth q − 1)/2, the closed form for the second.
-/

open Real

namespace MisfitStressAndADislocationInteraction

/-- The strain ezz = 2·nus·fs/(1 − nus) satisfies (lam + 2Gs)·ezz = 2·lam·fs, which is the condition from Hooke's law that the stress normal to the coherent layer is zero. -/
theorem coherent_layer_normal_stress_vanishes (Gs lam fs nus ezz : ℝ) (hGs : 0 < Gs) (hlam : 0 < lam) (hfs : 0 < fs)
    (hne : 1 - nus ≠ 0) (enus : nus = lam / (2 * (lam + Gs)))
    (eezz : ezz = 2 * nus * fs / (1 - nus)) :
    (lam + 2 * Gs) * ezz = 2 * lam * fs := by
  subst eezz enus
  grind

/-- With ezz = 2·nus·fs/(1 − nus), the in-plane stress of the coherent layer from Hooke's law, lam·(ezz − 2fs) − 2Gs·fs, equals −Ms·fs. -/
theorem in_plane_stress_eq_neg_biaxial_modulus_mul_misfit (Gs lam fs nus Ms ezz : ℝ) (hGs : 0 < Gs) (hlam : 0 < lam) (hfs : 0 < fs)
    (hne : 1 - nus ≠ 0) (enus : nus = lam / (2 * (lam + Gs)))
    (eMs : Ms = 2 * Gs * (1 + nus) / (1 - nus)) (eezz : ezz = 2 * nus * fs / (1 - nus)) :
    lam * (ezz - 2 * fs) - 2 * Gs * fs = (-Ms) * fs := by
  subst eezz eMs enus
  grind

/-- For q > 0, q/2 times the derivative of ln(sinh q/q) with respect to q equals sumA = (q coth q − 1)/2. -/
theorem half_q_mul_deriv_log_sinh_div_q (q sumA : ℝ) (hq : 0 < q) (esumA : sumA = (q * cosh q / sinh q - 1) / 2) :
    q * deriv (fun q ↦ log (sinh q / q)) q / 2 = sumA := by
  subst esumA
  have hder : HasDerivAt (fun q ↦ log (sinh q / q)) _ q :=
    ((hasDerivAt_id' _).sinh.fun_div (hasDerivAt_id' _) (by positivity)).log (by positivity)
  rw [hder.deriv]
  field_simp

end MisfitStressAndADislocationInteraction
